import Mathlib

/-!
# Response of a Damped Lattice Mode to a Decaying Force

A longitudinal optical lattice mode in GaAs is modelled as an underdamped linear oscillator. Its coordinate Q, the change of the lattice polarisation along the surface normal, obeys Q″ + 2·gam·Q′ + (Om² + gam²)·Q = F, with primes for time derivatives. The mode is at rest until a force F = F₀·exp(−bb·t) sets in at t = 0. The response formula considered here is

Q/F₀ = [exp(−bb·t) − exp(−gam·t)·(cos(Om·t) − ((bb − gam)/Om)·sin(Om·t))] / (Om² + (bb − gam)²).

Here t is the time since the onset of the force, gam is the rate at which the oscillation amplitude decays, Om is the angular frequency of the damped oscillation, and bb is the decay rate of the force.
-/

open Real

namespace ResponseOfADampedLatticeMode

/-- The response formula for a decaying force gives Q/F₀ = 0 at t = 0, the moment the force sets in. -/
theorem decaying_force_response_zero_at_onset (gam Om bb : ℝ) (hgam : 0 < gam) (hOm : 0 < Om) (hbb : 0 < bb)
    (hne : Om ^ 2 + (bb - gam) ^ 2 ≠ 0) :
    (exp ((-bb) * 0) - exp ((-gam) * 0) * (cos (Om * 0) - (bb - gam) / Om * sin (Om * 0))) / (Om ^ 2 + (bb - gam) ^ 2) = 0 := by
  norm_num

/-- When the decay rate of the force is set to zero, the response formula for a decaying force becomes the step response [1 − exp(−gam·t)·(cos(Om·t) + (gam/Om)·sin(Om·t))] / (Om² + gam²). -/
theorem decaying_force_response_eq_step_response_of_zero_decay_rate (t gam Om : ℝ) (ht : 0 < t) (hgam : 0 < gam) (hOm : 0 < Om)
    (hne : Om ^ 2 + (0 - gam) ^ 2 ≠ 0) :
    (exp ((-0) * t) - exp ((-gam) * t) * (cos (Om * t) - (0 - gam) / Om * sin (Om * t))) / (Om ^ 2 + (0 - gam) ^ 2) = (1 - exp ((-gam) * t) * (cos (Om * t) + gam / Om * sin (Om * t))) / (Om ^ 2 + gam ^ 2) := by
  simp
  ring

end ResponseOfADampedLatticeMode
